import Mathlib

/-!
# Two-electron ions with a split 1s shell: energy identities with and without spin projection

Two electrons move nonrelativistically around a fixed nucleus of charge Z (atomic units). A determinant of two opposite-spin 1s Slater orbitals with exponents a = k(1+√x), b = k(1−√x) is projected onto the singlet; k is the mean exponent and x = ((a−b)/(a+b))² the splitting. Write u = 1−x, Dn = 1+u³ (one plus the squared overlap) and zt = Z−5/16 (screened charge).

The integrals are taken as given: the singlet has kinetic energy k²t, with t = 1+x(1−u³)/Dn, nuclear attraction −2Zk and repulsion k·u(4+u+5u²)/(8Dn). With g = x(6−x)/(16Dn), its energy at optimal k is Ex = −(zt+g)²/t; Dl is this energy measured from the best closed-shell (x = 0) energy −zt².

For large Z, put ep = 1/zt and y = zt·x. The expansions Dl ≈ 3y²/2−3y/8+ep(3y³/4−y²/2) and, for its minimum, y ≈ 1/8+23ep/768 are also taken as given.
-/

open Real

namespace TwoElectronIonsWithASplit

/-- The electron repulsion of the singlet divided by k, u(4+u+5u²)/(8Dn), equals the closed-shell value 5/8 minus 2g. -/
theorem singlet_repulsion_eq_five_eighths_sub_two_g (x u Dn g : ℝ) (hx : 0 < x) (hne : 16 * Dn ≠ 0) (hne1 : 8 * Dn ≠ 0) (eu : u = 1 - x)
    (eDn : Dn = 1 + u ^ 3) (eg : g = x * (6 - x) / (16 * Dn)) :
    u * (4 + u + 5 * u ^ 2) / (8 * Dn) = 5 / 8 - 2 * g := by
  subst eg eDn eu
  grind

/-- At the endpoint x = 1, the expression −(zt+g)²/t for the singlet energy equals −Z²/2, the ground-state energy of the one-electron ion. -/
theorem singlet_energy_formula_at_full_splitting (Z : ℝ) (hZ : 0 < Z) (hne : 1 + 1 * (1 - (1 - 1) ^ 3) / (1 + (1 - 1) ^ 3) ≠ 0)
    (hne1 : 16 * (1 + (1 - 1) ^ 3) ≠ 0) (hne2 : 1 + (1 - 1) ^ 3 ≠ 0) :
    (-(Z - 5 / 16 + 1 * (6 - 1) / (16 * (1 + (1 - 1) ^ 3))) ^ 2) / (1 + 1 * (1 - (1 - 1) ^ 3) / (1 + (1 - 1) ^ 3)) = (-Z ^ 2) / 2 := by
  ring

/-- For a = k(1+√x) and b = k(1−√x), the energy of the unprojected determinant, the sum of the one-electron energies a²/2 − Za and b²/2 − Zb and the Coulomb integral ab(a²+3ab+b²)/(a+b)³, equals k²(1+x) − 2k[Z − 5/16 + x(6−x)/16]. -/
theorem determinant_energy_in_scale_and_splitting (k Z x : ℝ) (hk : 0 < k) (hZ : 0 < Z) (hx : 0 < x)
    (hne : (k * (1 + √x) + k * (1 - √x)) ^ 3 ≠ 0) :
    (k * (1 + √x)) ^ 2 / 2 - Z * (k * (1 + √x)) + (k * (1 - √x)) ^ 2 / 2 - Z * (k * (1 - √x)) + k * (1 + √x) * (k * (1 - √x)) * ((k * (1 + √x)) ^ 2 + 3 * (k * (1 + √x)) * (k * (1 - √x)) + (k * (1 - √x)) ^ 2) / (k * (1 + √x) + k * (1 - √x)) ^ 3 = k ^ 2 * (1 + x) - 2 * k * (Z - 5 / 16 + x * (6 - x) / 16) := by
  grind

/-- The energy of the unprojected determinant at optimal k, −[zt + x(6−x)/16]²/(1+x), has the derivative zt(zt − 3/4) with respect to x at x = 0. -/
theorem determinant_energy_slope_at_closed_shell (zt : ℝ) (hzt : 0 < zt) :
    deriv (fun x ↦ (-(zt + x * (6 - x) / 16) ^ 2) / (1 + x)) 0 = zt * (zt - 3 / 4) := by
  have hder : HasDerivAt (fun x ↦ (-(zt + x * (6 - x) / 16) ^ 2) / (1 + x)) _ 0 :=
    (((((hasDerivAt_id' _).fun_mul ((hasDerivAt_id' _).const_sub 6)).div_const 16).const_add zt).fun_pow 2).fun_neg.fun_div ((hasDerivAt_id' _).const_add 1) (by positivity)
  rw [hder.deriv]
  ring

/-- The expression Dl = [zt²(t−1) − 2·zt·g − g²]/t equals Ex + zt², the singlet energy at optimal k minus the best closed-shell energy. -/
theorem singlet_energy_relative_to_closed_shell (zt x u Dn g t Dl Ex : ℝ) (hzt : 0 < zt) (hx : 0 < x) (hne : 16 * Dn ≠ 0) (hne1 : Dn ≠ 0)
    (hne2 : t ≠ 0) (eu : u = 1 - x) (eDn : Dn = 1 + u ^ 3) (eg : g = x * (6 - x) / (16 * Dn))
    (et : t = 1 + x * (1 - u ^ 3) / Dn)
    (eDl : Dl = (zt ^ 2 * (t - 1) - 2 * zt * g - g ^ 2) / t) (eEx : Ex = (-(zt + g) ^ 2) / t) :
    Dl = Ex + zt ^ 2 := by
  subst eEx eDl et eg eDn eu
  grind

/-- The expansion of Dl through first order in ep takes the value −3/128 − 13ep/2048 at y = 1/8. -/
theorem truncated_energy_change_at_y_one_eighth (ep : ℝ) (hep : 0 < ep) :
    3 * (1 / 8) ^ 2 / 2 - 3 * (1 / 8) / 8 + ep * (3 * (1 / 8) ^ 3 / 4 - (1 / 8) ^ 2 / 2) = (-3) / 128 - 13 * ep / 2048 := by
  ring

end TwoElectronIonsWithASplit
